import Mathlib

/-!
# Gaussian product rule and a Gaussian-geminal integral in a model of BeH₂

Two Gaussians in the coordinate zz have exponents ps, qs and centres As, Bs.

A linear BeH₂ model has a p_z Gaussian (exponent a) on Be at the origin and s Gaussians (exponent b) on H at z = ±d. Both bond products have exponent ps = a + b and centres z = ±ls, where ls = b·d/ps; their separation is Z = 2·ls. For the geminal kernel exp(−g·r₁₂²), put bs = g/(ps/2 + g) and σ = ps·bs/2.

The McMurchie–Davidson expansion, taken as a premise, gives the two-electron integral between the bonds as J = −C·[ls²·R₀₀₀ + (ls/ps)·R₀₀₁ + R₀₀₂/(4·ps²)]. Here C > 0 collects normalisation and Gaussian product factors, R₀₀₀ = G₀ is the integral between two spherical Gaussians at these centres, and R₀₀₁ = −2σZ·G₀ and R₀₀₂ = (4σ²Z² − 2σ)·G₀ are its first and second Z-derivatives.
-/

open Real

namespace GaussianProductRuleAndAGaussian

/-- For positive exponents, ps·(zz − As)² + qs·(zz − Bs)² equals ps + qs times the squared distance of zz from the weighted centre (ps·As + qs·Bs)/(ps + qs), plus the reduced exponent ps·qs/(ps + qs) times (As − Bs)². -/
theorem gaussian_product_exponent_one_dimension (ps qs As Bs zz : ℝ) (hps : 0 < ps) (hqs : 0 < qs) :
    ps * (zz - As) ^ 2 + qs * (zz - Bs) ^ 2 = (ps + qs) * (zz - (ps * As + qs * Bs) / (ps + qs)) ^ 2 + ps * qs / (ps + qs) * (As - Bs) ^ 2 := by
  field_simp
  ring

/-- For positive ps, ls and bs, the Hermite expansion of J/(C·G₀) for the Gaussian geminal, with σ = ps·bs/2 and Z = 2·ls inserted, simplifies to bs/(4·ps) − ls²·(1 − bs)². -/
theorem geminal_bond_integral_bracket_simplifies (ps ls bs : ℝ) (hps : 0 < ps) (hls : 0 < ls) (hbs : 0 < bs) :
    -(ls ^ 2 + ls / ps * ((-2) * (ps * bs / 2) * 2 * ls) + (4 * (ps * bs / 2) ^ 2 * (2 * ls) ^ 2 - 2 * (ps * bs / 2)) / (4 * ps ^ 2)) = bs / (4 * ps) - ls ^ 2 * (1 - bs) ^ 2 := by
  field_simp
  ring

end GaussianProductRuleAndAGaussian
